import Mathlib

/-!
# Folded tight-binding levels of a c(2×2) cell on a square lattice

A model layer on the square surface lattice of Ni(001), with primitive vectors a₁ and a₂, has one orbital per site. The orbitals are orthonormal, ec is the site energy, and the hopping amplitude is −ta between nearest neighbours and −tb between second neighbours. For a wavevector k, with x = k·a₁ and y = k·a₂, the band energy is taken to be ec − 2 ta (cos x + cos y) − 4 tb cos x cos y.

The c(2×2) supercell is spanned by a₁ + a₂ and −a₁ + a₂. It folds k and k + Q onto the same supercell wavevector, where Q = (b₁ + b₂)/2 and b₁, b₂ are the primitive reciprocal vectors (aᵢ·bⱼ = 2π δᵢⱼ). Adding Q to k adds π to both x and y.
-/

open Real

namespace FoldedTightBindingLevelsOfA

/-- At k = 0 the band energy is ec − 4 ta − 4 tb. -/
theorem band_energy_at_zero (ec ta tb : ℝ) :
    ec - 2 * ta * (cos 0 + cos 0) - 4 * tb * cos 0 * cos 0 = ec - 4 * ta - 4 * tb := by
  simp
  ring

/-- At k = b₂/2, where x = 0 and y = π, the band energy is ec + 4 tb. -/
theorem band_energy_at_half_b2 (ec ta tb : ℝ) :
    ec - 2 * ta * (cos 0 + cos π) - 4 * tb * cos 0 * cos π = ec + 4 * tb := by
  norm_num

end FoldedTightBindingLevelsOfA
